import Mathlib

/-!
# Plane elasticity identities for a crack tip and a cooled via

The material is isotropic and linear elastic, with Young's modulus E and Poisson's ratio v, taken positive in the theorems.

At a small distance s behind a crack tip, the opening or sliding jump is 8√(s/2π)·K/E′, where K is the corresponding stress intensity factor, E′ = E/(1 − v²) in plane strain and E′ = E in plane stress. The coefficient 8/E′ is (κ + 1)/μ, with shear modulus μ = E/(2(1 + v)) and Kolosov constant κ.

A cooled circular via of radius R, in an infinite plane-stress sheet, carries uniform biaxial stress σ. Here r is the distance from the via centre in units of R. The sheet's radial displacement, measured from free contraction in units of σR/E, is u = −(1 + v)/r. Stresses are in units of σ.
-/

open Real

namespace PlaneElasticityIdentitiesForACrack

/-- With the plane-strain value κ = 3 − 4v, the product (κ + 1)·2(1 + v), which is E times the crack jump coefficient, equals 8(1 − v²). -/
theorem plane_strain_crack_jump_coefficient (v : ℝ) (hv : 0 < v) :
    (3 - 4 * v + 1) * 2 * (1 + v) = 8 * (1 - v ^ 2) := by
  ring

/-- With the plane-stress value κ = (3 − v)/(1 + v), the product (κ + 1)·2(1 + v), which is E times the crack jump coefficient, equals 8. -/
theorem plane_stress_crack_jump_coefficient (v : ℝ) (hv : 0 < v) :
    ((3 - v) / (1 + v) + 1) * 2 * (1 + v) = 8 := by
  field_simp
  ring

/-- For the radial displacement u = −(1 + v)/r, with r > 0 and v² ≠ 1, the plane-stress radial stress (du/dr + v·u/r)/(1 − v²) equals 1/r². -/
theorem radial_stress_around_via_is_inverse_square (r v : ℝ) (hr : 0 < r) (hv : 0 < v) (hne : 1 - v ^ 2 ≠ 0) :
    (deriv (fun r ↦ (-(1 + v)) / r) r - v * (1 + v) / r ^ 2) / (1 - v ^ 2) = 1 / r ^ 2 := by
  have hder : HasDerivAt (fun r ↦ (-(1 + v)) / r) _ r :=
    (hasDerivAt_const _ (-(1 + v))).fun_div (hasDerivAt_id' _) (by positivity)
  rw [hder.deriv]
  field_simp
  ring

end PlaneElasticityIdentitiesForACrack
